import Mathlib

/-!
# Boundary conditions for nitrogen diffusion through a film growing on silicon

Silicon is nitrided in an N₂ plasma. Nitrogen atoms diffuse through the growing film, where they are lost at the rate c/τ per unit volume, and are consumed at the interface with silicon at the rate kr·c(xf) per unit area. The concentration profile is taken as steady for the momentary film thickness xf:

c(y) = Cs·[cosh((xf − y)/la) + (kr·la/Dd)·sinh((xf − y)/la)] / [cosh(xf/la) + (kr·la/Dd)·sinh(xf/la)].

Here y is the distance from the film surface, Dd the diffusion coefficient of the atoms, kr the rate constant of the interface reaction, Cs the concentration held just inside the film surface, and la = √(Dd·τ) the diffusion length.
-/

open Real

namespace BoundaryConditionsForNitrogenDiffusionThrough

/-- At the film surface, y = 0, the concentration profile takes the value Cs. -/
theorem profile_at_film_surface_eq_surface_concentration (Dd kr Cs la xf : ℝ) (hDd : 0 < Dd) (hkr : 0 < kr) (hCs : 0 < Cs) (hla : 0 < la)
    (hxf : 0 < xf) :
    Cs * (cosh ((xf - 0) / la) + kr * la / Dd * sinh ((xf - 0) / la)) / (cosh (xf / la) + kr * la / Dd * sinh (xf / la)) = Cs := by
  field_simp
  ring

/-- For the concentration profile, the diffusive flux −Dd·c′(xf) at the interface with silicon equals the rate kr·c(xf) at which the interface consumes atoms per unit area. -/
theorem diffusive_flux_at_interface_eq_reaction_rate (Dd kr Cs la xf : ℝ) (hDd : 0 < Dd) (hkr : 0 < kr) (hCs : 0 < Cs) (hla : 0 < la)
    (hxf : 0 < xf) :
    (-Dd) * deriv (fun y ↦ Cs * (cosh ((xf - y) / la) + kr * la / Dd * sinh ((xf - y) / la)) / (cosh (xf / la) + kr * la / Dd * sinh (xf / la))) xf = kr * (Cs * (cosh ((xf - xf) / la) + kr * la / Dd * sinh ((xf - xf) / la)) / (cosh (xf / la) + kr * la / Dd * sinh (xf / la))) := by
  have hder : HasDerivAt (fun y ↦ Cs * (cosh ((xf - y) / la) + kr * la / Dd * sinh ((xf - y) / la)) / (cosh (xf / la) + kr * la / Dd * sinh (xf / la))) _ xf :=
    (((((hasDerivAt_id' _).const_sub xf).div_const la).cosh.fun_add ((((hasDerivAt_id' _).const_sub xf).div_const la).sinh.const_mul (kr * la / Dd))).const_mul Cs).div_const (cosh (xf / la) + kr * la / Dd * sinh (xf / la))
  rw [hder.deriv]
  simp only [Real.sinh_eq, Real.cosh_eq, Real.tanh_eq_sinh_div_cosh]
  field_simp
  ring

end BoundaryConditionsForNitrogenDiffusionThrough
